import Mathlib

/-!
# Hooke's atom in weak confinement: anharmonic energy shift and steps toward a Kohn–Sham lower bound

Hooke's atom has two electrons in the trap ω²r²/2 with repulsion 1/r₁₂, in Hartree atomic units. Their classical equilibrium separation is dd, so ω² = 2/dd³. In weak confinement the separation oscillates with squared frequency Ω² = 6/dd³ and variance σ² = 1/Ω. Its displacement u has anharmonic terms −u³/dd⁴ + u⁴/dd⁵. Perturbation theory and the matrix elements ⟨0|u⁴|0⟩ = 3σ⁴, ⟨1|u³|0⟩ = 3σ³, ⟨3|u³|0⟩ = √6·σ³ are taken as given.

A lower bound on the Kohn–Sham energy of strictly correlated electrons uses 1/r₁₂ ≥ 1/(r₁+r₂), then the tangent to the right side at any length DD > 0. In the tangent identity, x is r₁+r₂, the sum of the electrons' distances from the trap centre. For DD = dd, each electron then has the potential x²/dd³ − x/dd², where x is now its own distance from the centre.
-/

open Real

namespace HookeSAtomInWeakConfinement

/-- The first-order quartic shift 3/(Ω²·dd⁵) and the second-order cubic shift −(9 + 6/3)/(Ω⁴·dd⁸), with Ω² = 6/dd³, add up to 7/(36·dd²). -/
theorem quartic_and_cubic_energy_shifts_sum (dd : ℝ) (hdd : 0 < dd) :
    3 / (6 / dd ^ 3 * dd ^ 5) - (9 + 6 / 3) / ((6 / dd ^ 3) ^ 2 * dd ^ 8) = 7 / (36 * dd ^ 2) := by
  field_simp
  ring

/-- For positive lengths x and DD, the Coulomb term 1/x minus its tangent at DD, 2/DD − x/DD², equals (x − DD)²/(x·DD²). -/
theorem coulomb_minus_tangent_eq_weighted_square (x DD : ℝ) (hx : 0 < x) (hDD : 0 < DD) :
    1 / x - (2 / DD - x / DD ^ 2) = (x - DD) ^ 2 / (x * DD ^ 2) := by
  field_simp
  ring

/-- At radius x > 0, the trap potential x²/dd³ plus the linear term −x/dd² from the tangent equals the parabola (x − dd/2)²/dd³, centred at the classical radius dd/2, lowered by 1/(4·dd). -/
theorem trap_plus_tangent_term_is_shifted_parabola (x dd : ℝ) (hx : 0 < x) (hdd : 0 < dd) :
    x ^ 2 / dd ^ 3 - x / dd ^ 2 = (x - dd / 2) ^ 2 / dd ^ 3 - 1 / (4 * dd) := by
  field_simp
  ring

end HookeSAtomInWeakConfinement
